import Mathlib

/-!
# Linear screening of an ion in an electron gas

An ion sits in a free-electron gas whose own charge is cancelled by a uniform background. For long wavelengths, the local electron density is taken as Cs·(Ef − Vs)^(3/2), where Ef is the Fermi energy, Vs the potential energy of an electron and Cs a constant factor. The density without the ion is thus Cs·Ef^(3/2).

In Fourier space, at wave number q, the potential energy V and the added electron density δn are taken to obey V = −(e2/q²)(Zs − δn) + Kx·δn and δn = −Ds·V. Here e2 is the squared elementary charge divided by the vacuum permittivity, Zs the ion's charge in elementary charges, Ds the coefficient of the linear density response, and Kx the constant coefficient of an additional local interaction.
-/

open Real

namespace LinearScreeningOfAnIonIn

/-- The derivative of the local electron density with respect to the potential energy, taken at zero potential energy, is −3/2 times the unperturbed density divided by the Fermi energy. -/
theorem deriv_local_density_at_zero_potential (Ef Cs : ℝ) (hEf : 0 < Ef) (hCs : 0 < Cs) :
    deriv (fun Vs ↦ Cs * (√(Ef - Vs)) ^ 3) 0 = (-3) * Cs * (√Ef) ^ 3 / (2 * Ef) := by
  have hder : HasDerivAt (fun Vs ↦ Cs * (√(Ef - Vs)) ^ 3) _ 0 :=
    ((((hasDerivAt_id' _).const_sub Ef).sqrt (by positivity)).fun_pow 3).const_mul Cs
  rw [hder.deriv]
  grind

/-- The screened potential energy −Zs·e2/(q²(1 + Kx·Ds) + e2·Ds), together with the density change −Ds times this potential energy, satisfies Poisson's equation with the added local interaction term. -/
theorem screened_potential_satisfies_poisson_with_local_term (q e2 Zs Ds Kx : ℝ) (hq : 0 < q) (he2 : 0 < e2) (hZs : 0 < Zs) (hDs : 0 < Ds)
    (hKx : 0 < Kx) :
    (-e2) / q ^ 2 * (Zs - Ds * Zs * e2 / (q ^ 2 * (1 + Kx * Ds) + e2 * Ds)) + Kx * Ds * Zs * e2 / (q ^ 2 * (1 + Kx * Ds) + e2 * Ds) = (-Zs) * e2 / (q ^ 2 * (1 + Kx * Ds) + e2 * Ds) := by
  field_simp
  ring

end LinearScreeningOfAnIonIn
